import Mathlib

/-!
# Least-squares line through five threshold currents

The current at which spin torque destabilises the parallel state of a magnetic nanopillar is measured at five equally spaced applied fields μ₀H. The threshold currents, in order of increasing field, are y1, y2, y3, y4 and y5, and dd is the spacing between neighbouring fields. A straight line is fitted to them: c0 is the current on the line at the middle field, and qs is the slope of the line, current per μ₀H. A residual is a measured current minus the current on the line at the same field, and all five residuals have equal weight in the sum of squares. The five currents and the spacing are positive, as is whichever of c0 and qs is held fixed.
-/

open Real

namespace LeastSquaresLineThroughFiveThreshold

/-- At any fixed positive slope, the derivative of the sum of squared residuals with respect to the line's current at the middle field is zero when that current equals the mean of the five threshold currents. -/
theorem deriv_sum_sq_residuals_wrt_mid_current_eq_zero_at_mean (y1 y2 y3 y4 y5 qs dd : ℝ) (hy1 : 0 < y1) (hy2 : 0 < y2) (hy3 : 0 < y3) (hy4 : 0 < y4)
    (hy5 : 0 < y5) (hqs : 0 < qs) (hdd : 0 < dd) :
    deriv (fun c0 ↦ (y1 - c0 + 2 * qs * dd) ^ 2 + (y2 - c0 + qs * dd) ^ 2 + (y3 - c0) ^ 2 + (y4 - c0 - qs * dd) ^ 2 + (y5 - c0 - 2 * qs * dd) ^ 2) ((y1 + y2 + y3 + y4 + y5) / 5) = 0 := by
  have hder : HasDerivAt (fun c0 ↦ (y1 - c0 + 2 * qs * dd) ^ 2 + (y2 - c0 + qs * dd) ^ 2 + (y3 - c0) ^ 2 + (y4 - c0 - qs * dd) ^ 2 + (y5 - c0 - 2 * qs * dd) ^ 2) _ ((y1 + y2 + y3 + y4 + y5) / 5) :=
    (((((((hasDerivAt_id' _).const_sub y1).add_const (2 * qs * dd)).fun_pow 2).fun_add ((((hasDerivAt_id' _).const_sub y2).add_const (qs * dd)).fun_pow 2)).fun_add (((hasDerivAt_id' _).const_sub y3).fun_pow 2)).fun_add ((((hasDerivAt_id' _).const_sub y4).sub_const (qs * dd)).fun_pow 2)).fun_add ((((hasDerivAt_id' _).const_sub y5).sub_const (2 * qs * dd)).fun_pow 2)
  rw [hder.deriv]
  ring

/-- At any fixed positive current of the line at the middle field, the derivative of the sum of squared residuals with respect to the slope is zero when the slope equals (2(y5 − y1) + y4 − y2)/(10 dd). -/
theorem deriv_sum_sq_residuals_wrt_slope_eq_zero (y1 y2 y3 y4 y5 c0 dd : ℝ) (hy1 : 0 < y1) (hy2 : 0 < y2) (hy3 : 0 < y3) (hy4 : 0 < y4)
    (hy5 : 0 < y5) (hc0 : 0 < c0) (hdd : 0 < dd) :
    deriv (fun qs ↦ (y1 - c0 + 2 * qs * dd) ^ 2 + (y2 - c0 + qs * dd) ^ 2 + (y3 - c0) ^ 2 + (y4 - c0 - qs * dd) ^ 2 + (y5 - c0 - 2 * qs * dd) ^ 2) ((2 * (y5 - y1) + y4 - y2) / (10 * dd)) = 0 := by
  have hder : HasDerivAt (fun qs ↦ (y1 - c0 + 2 * qs * dd) ^ 2 + (y2 - c0 + qs * dd) ^ 2 + (y3 - c0) ^ 2 + (y4 - c0 - qs * dd) ^ 2 + (y5 - c0 - 2 * qs * dd) ^ 2) _ ((2 * (y5 - y1) + y4 - y2) / (10 * dd)) :=
    ((((((((hasDerivAt_id' _).const_mul 2).mul_const dd).const_add (y1 - c0)).fun_pow 2).fun_add ((((hasDerivAt_id' _).mul_const dd).const_add (y2 - c0)).fun_pow 2)).add_const ((y3 - c0) ^ 2)).fun_add ((((hasDerivAt_id' _).mul_const dd).const_sub (y4 - c0)).fun_pow 2)).fun_add (((((hasDerivAt_id' _).const_mul 2).mul_const dd).const_sub (y5 - c0)).fun_pow 2)
  rw [hder.deriv]
  field_simp
  ring

end LeastSquaresLineThroughFiveThreshold
